import Mathlib

/-!
# Oxygen pressure exponents of volatile metal oxides

A solid oxide MOₐ, with free energy gs per formula unit, is in equilibrium with ideal oxygen gas and vapour clusters (MO_b)ₘ; WO₃ gives W₃O₉ and W₃O₈. Here t = k_BT is fixed, u = p(O₂)/p°, and ms is the chemical potential of O₂ at standard pressure p°. Per atom, μ_O = ms/2 + t·ln(u)/2 and μ_M = gs − a·μ_O. A cluster's pressure is proportional to its weight factor exp((m·μ_M + m·b·μ_O)/t). The oxygen exponent of f is u·d(ln f)/du.

The terms ka and kb/√u belong to W₃O₉ and W₃O₈ respectively. For occupation, they are weights, relative to the empty state, in a cell holding at most one cluster; for evaporation, they are tungsten fluxes at equilibrium emission rates.

In oxygen-deficient WO_(3−δ), each tungsten atom has three independent oxygen sites, a vacancy has relative weight y = y0/√u, and the W₃O₉ pressure is proportional to (1+y)⁻⁹.
-/

open Real

namespace OxygenPressureExponentsOfVolatileMetal

/-- Over solid WO₃, the weight factor exp((3μ_M + 9μ_O)/t) of the trimer W₃O₉ has oxygen exponent zero. -/
theorem trimer_weight_oxygen_exponent_zero (u t gs ms : ℝ) (hu : 0 < u) (ht : 0 < t) :
    u * deriv (fun u ↦ (3 * (gs - 3 * (ms / 2 + t * log u / 2)) + 9 * (ms / 2 + t * log u / 2)) / t) u = 0 := by
  have hder : HasDerivAt (fun u ↦ (3 * (gs - 3 * (ms / 2 + t * log u / 2)) + 9 * (ms / 2 + t * log u / 2)) / t) _ u :=
    (((((((((hasDerivAt_id' _).log (by positivity)).const_mul t).div_const 2).const_add (ms / 2)).const_mul 3).const_sub gs).const_mul 3).fun_add ((((((hasDerivAt_id' _).log (by positivity)).const_mul t).div_const 2).const_add (ms / 2)).const_mul 9)).div_const t
  rw [hder.deriv]
  ring

/-- Over solid WO₃, the weight factor exp((3μ_M + 8μ_O)/t) of the oxygen-deficient cluster W₃O₈ has oxygen exponent −1/2. -/
theorem deficient_cluster_weight_oxygen_exponent_neg_half (u t gs ms : ℝ) (hu : 0 < u) (ht : 0 < t) :
    u * deriv (fun u ↦ (3 * (gs - 3 * (ms / 2 + t * log u / 2)) + 8 * (ms / 2 + t * log u / 2)) / t) u = (-1) / 2 := by
  have hder : HasDerivAt (fun u ↦ (3 * (gs - 3 * (ms / 2 + t * log u / 2)) + 8 * (ms / 2 + t * log u / 2)) / t) _ u :=
    (((((((((hasDerivAt_id' _).log (by positivity)).const_mul t).div_const 2).const_add (ms / 2)).const_mul 3).const_sub gs).const_mul 3).fun_add ((((((hasDerivAt_id' _).log (by positivity)).const_mul t).div_const 2).const_add (ms / 2)).const_mul 8)).div_const t
  rw [hder.deriv]
  field_simp
  ring

/-- In a cell whose states empty, W₃O₉ and W₃O₈ have weights 1, ka and kb/√u, the oxygen exponent of the probability of holding W₃O₉ is half the probability of holding W₃O₈. -/
theorem trimer_occupation_oxygen_exponent (u ka kb : ℝ) (hu : 0 < u) (hka : 0 < ka) (hkb : 0 < kb) :
    u * deriv (fun u ↦ log (ka / (1 + ka + kb * (1 / √u)))) u = kb * (1 / √u) / (1 + ka + kb * (1 / √u)) / 2 := by
  have hder : HasDerivAt (fun u ↦ log (ka / (1 + ka + kb * (1 / √u)))) _ u :=
    ((hasDerivAt_const _ ka).fun_div ((((hasDerivAt_const _ 1).fun_div ((hasDerivAt_id' _).sqrt (by positivity)) (by positivity)).const_mul kb).const_add (1 + ka)) (by positivity)).log (by positivity)
  rw [hder.deriv]
  field_simp
  rw [Real.sq_sqrt (by positivity)]
  ring

/-- Over a solid MOₐ of fixed composition, the weight factor of the cluster (MO_b)ₘ has oxygen exponent m(b − a)/2. -/
theorem general_cluster_weight_oxygen_exponent (u t m a b gs ms : ℝ) (hu : 0 < u) (ht : 0 < t) (hm : 0 < m) (ha : 0 < a) (hb : 0 < b) :
    u * deriv (fun u ↦ (m * (gs - a * (ms / 2 + t * log u / 2)) + m * b * (ms / 2 + t * log u / 2)) / t) u = m * (b - a) / 2 := by
  have hder : HasDerivAt (fun u ↦ (m * (gs - a * (ms / 2 + t * log u / 2)) + m * b * (ms / 2 + t * log u / 2)) / t) _ u :=
    (((((((((hasDerivAt_id' _).log (by positivity)).const_mul t).div_const 2).const_add (ms / 2)).const_mul a).const_sub gs).const_mul m).fun_add ((((((hasDerivAt_id' _).log (by positivity)).const_mul t).div_const 2).const_add (ms / 2)).const_mul (m * b))).div_const t
  rw [hder.deriv]
  field_simp
  ring

/-- The oxygen exponent of the total tungsten flux ka + kb/√u is −1/2 times the fraction of that flux carried by W₃O₈. -/
theorem evaporation_flux_oxygen_exponent (u ka kb : ℝ) (hu : 0 < u) (hka : 0 < ka) (hkb : 0 < kb) :
    u * deriv (fun u ↦ log (ka + kb * (1 / √u))) u = (-kb) * (1 / √u) / (ka + kb * (1 / √u)) / 2 := by
  have hder : HasDerivAt (fun u ↦ log (ka + kb * (1 / √u))) _ u :=
    ((((hasDerivAt_const _ 1).fun_div ((hasDerivAt_id' _).sqrt (by positivity)) (by positivity)).const_mul kb).const_add ka).log (by positivity)
  rw [hder.deriv]
  field_simp
  rw [Real.sq_sqrt (by positivity)]
  ring

/-- The mean number δ of vacancies on three independent oxygen sites, written as the weighted average (3y + 6y² + 3y³)/(1 + y)³, equals 3y/(1 + y). -/
theorem mean_vacancies_per_tungsten_atom (u y0 y : ℝ) (hu : 0 < u) (hy0 : 0 < y0) (ey : y = y0 * (1 / √u)) :
    (3 * y + 6 * y ^ 2 + 3 * y ^ 3) / (1 + y) ^ 3 = 3 * y / (1 + y) := by
  subst ey
  field_simp
  ring

/-- A trimer pressure proportional to (1 + y)⁻⁹, with y = y0/√u, has oxygen exponent 3δ/2, where δ = 3y/(1 + y) is the oxygen deficiency of the solid. -/
theorem trimer_pressure_oxygen_exponent_with_vacancies (u y0 y : ℝ) (hu : 0 < u) (hy0 : 0 < y0) (ey : y = y0 * (1 / √u)) :
    u * deriv (fun u ↦ (-9) * log (1 + y0 * (1 / √u))) u = 3 * (3 * y / (1 + y)) / 2 := by
  subst ey
  have hder : HasDerivAt (fun u ↦ (-9) * log (1 + y0 * (1 / √u))) _ u :=
    (((((hasDerivAt_const _ 1).fun_div ((hasDerivAt_id' _).sqrt (by positivity)) (by positivity)).const_mul y0).const_add 1).log (by positivity)).const_mul (-9)
  rw [hder.deriv]
  field_simp
  rw [Real.sq_sqrt (by positivity)]
  ring

end OxygenPressureExponentsOfVolatileMetal
